import Mathlib

/-!
# Threshold voltage of a depleted transistor film as a function of thickness

An n-channel transistor sits on a film of thickness t, permittivity es and uniform acceptor concentration Ns; qs is the elementary charge, Cs the front oxide capacitance per area, ps the Fermi potential. In the depletion approximation, without inversion or interface charge and with the back pinned at zero, the potential at depth x at threshold is ψ(x) = 2·ps·(1 − x/t) − qs·Ns·x·(t − x)/(2·es). Full depletion holds for t ≤ Ws = √(4·es·ps/(qs·Ns)), the maximum depletion width; theorems containing Ws write ps as qs·Ns·Ws²/(4·es). Thresholds are measured from the flat-band voltage plus 2·ps: (2·es·ps/t + qs·Ns·t/2)/Cs for the fully depleted film, qs·Ns·Ws/Cs for a thicker, partially depleted one. A wrong attempt to minimise the threshold at fixed Ns freezes the dose Ns·t at Ds = Ns·ta, where ta is a starting thickness.
-/

open Real

namespace ThresholdVoltageOfADepletedTransistor

/-- At the front surface, x = 0, the potential ψ equals the threshold value 2·ps. -/
theorem front_potential_eq_twice_fermi_potential (t qs Ns es ps : ℝ) (ht : 0 < t) (hqs : 0 < qs) (hNs : 0 < Ns) (hes : 0 < es)
    (hps : 0 < ps) :
    2 * ps * (1 - 0 / t) - qs * Ns * 0 * (t - 0) / (2 * es) = 2 * ps := by
  ring

/-- At the back surface, x = t, the potential ψ is zero. -/
theorem back_potential_eq_zero (t qs Ns es ps : ℝ) (ht : 0 < t) (hqs : 0 < qs) (hNs : 0 < Ns) (hes : 0 < es)
    (hps : 0 < ps) :
    2 * ps * (1 - t / t) - qs * Ns * t * (t - t) / (2 * es) = 0 := by
  field_simp
  ring

/-- The electric field −dψ/dx at the front surface is 2·ps/t + qs·Ns·t/(2·es). -/
theorem electric_field_at_front_surface (t qs Ns es ps : ℝ) (ht : 0 < t) (hqs : 0 < qs) (hNs : 0 < Ns) (hes : 0 < es)
    (hps : 0 < ps) :
    -deriv (fun x ↦ 2 * ps * (1 - x / t) - qs * Ns * x * (t - x) / (2 * es)) 0 = 2 * ps / t + qs * Ns * t / (2 * es) := by
  have hder : HasDerivAt (fun x ↦ 2 * ps * (1 - x / t) - qs * Ns * x * (t - x) / (2 * es)) _ 0 :=
    ((((hasDerivAt_id' _).div_const t).const_sub 1).const_mul (2 * ps)).fun_sub ((((hasDerivAt_id' _).const_mul (qs * Ns)).fun_mul ((hasDerivAt_id' _).const_sub t)).div_const (2 * es))
  rw [hder.deriv]
  ring

/-- The electric field −dψ/dx at the back surface is 2·ps/t − qs·Ns·t/(2·es). -/
theorem electric_field_at_back_surface (t qs Ns es ps : ℝ) (ht : 0 < t) (hqs : 0 < qs) (hNs : 0 < Ns) (hes : 0 < es)
    (hps : 0 < ps) :
    -deriv (fun x ↦ 2 * ps * (1 - x / t) - qs * Ns * x * (t - x) / (2 * es)) t = 2 * ps / t - qs * Ns * t / (2 * es) := by
  have hder : HasDerivAt (fun x ↦ 2 * ps * (1 - x / t) - qs * Ns * x * (t - x) / (2 * es)) _ t :=
    ((((hasDerivAt_id' _).div_const t).const_sub 1).const_mul (2 * ps)).fun_sub ((((hasDerivAt_id' _).const_mul (qs * Ns)).fun_mul ((hasDerivAt_id' _).const_sub t)).div_const (2 * es))
  rw [hder.deriv]
  ring

/-- The back field is zero when the film thickness equals the maximum depletion width √(4·es·ps/(qs·Ns)). -/
theorem back_field_vanishes_at_max_depletion_width (qs Ns es ps : ℝ) (hqs : 0 < qs) (hNs : 0 < Ns) (hes : 0 < es) (hps : 0 < ps) :
    2 * ps / √(4 * es * ps / (qs * Ns)) - qs * Ns * √(4 * es * ps / (qs * Ns)) / (2 * es) = 0 := by
  grind

/-- With the dose frozen at Ds and ps held constant, as in the wrong attempt, the derivative of the threshold expression with respect to thickness is −2·es·ps/(Cs·t²). -/
theorem frozen_dose_threshold_slope (t qs es ps Cs Ds : ℝ) (ht : 0 < t) (hqs : 0 < qs) (hes : 0 < es) (hps : 0 < ps)
    (hCs : 0 < Cs) (hDs : 0 < Ds) :
    deriv (fun t ↦ (2 * es * ps / t + qs * Ds / 2) / Cs) t = (-2) * es * ps / (Cs * t ^ 2) := by
  have hder : HasDerivAt (fun t ↦ (2 * es * ps / t + qs * Ds / 2) / Cs) _ t :=
    (((hasDerivAt_const _ (2 * es * ps)).fun_div (hasDerivAt_id' _) (by positivity)).add_const (qs * Ds / 2)).div_const Cs
  rw [hder.deriv]
  ring

/-- Written with the maximum depletion width, the frozen-dose slope −2·es·ps/(Cs·t²) equals −qs·Ns·Ws²/(2·Cs·t²). -/
theorem frozen_dose_slope_in_terms_of_depletion_width (t qs Ns es Cs Ws : ℝ) (ht : 0 < t) (hqs : 0 < qs) (hNs : 0 < Ns) (hes : 0 < es)
    (hCs : 0 < Cs) (hWs : 0 < Ws) :
    (-2) * es * (qs * Ns * Ws ^ 2 / (4 * es)) / (Cs * t ^ 2) = (-qs) * Ns * Ws ^ 2 / (2 * Cs * t ^ 2) := by
  field_simp
  ring

/-- With the dose frozen at Ns·ta, as in the wrong attempt, the threshold expression at thickness Ws equals the partially depleted threshold minus qs·Ns·(Ws − ta)/(2·Cs). -/
theorem frozen_dose_threshold_at_max_depletion_width (ta qs Ns es Cs Ws : ℝ) (hta : 0 < ta) (hqs : 0 < qs) (hNs : 0 < Ns) (hes : 0 < es)
    (hCs : 0 < Cs) (hWs : 0 < Ws) :
    (2 * es * (qs * Ns * Ws ^ 2 / (4 * es)) / Ws + qs * Ns * ta / 2) / Cs = qs * Ns * Ws / Cs - qs * Ns * (Ws - ta) / (2 * Cs) := by
  field_simp
  ring

/-- With the correct dose Ns·t, the fully depleted threshold minus the partially depleted threshold equals qs·Ns·(Ws − t)²/(2·Cs·t). -/
theorem threshold_excess_as_completed_square (t qs Ns es Cs Ws : ℝ) (ht : 0 < t) (hqs : 0 < qs) (hNs : 0 < Ns) (hes : 0 < es)
    (hCs : 0 < Cs) (hWs : 0 < Ws) :
    (2 * es * (qs * Ns * Ws ^ 2 / (4 * es)) / t + qs * Ns * t / 2) / Cs - qs * Ns * Ws / Cs = qs * Ns * (Ws - t) ^ 2 / (2 * Cs * t) := by
  field_simp
  ring

/-- When the film thickness equals the maximum depletion width √(4·es·ps/(qs·Ns)), the fully depleted threshold equals the partially depleted threshold. -/
theorem thresholds_agree_at_max_depletion_width (qs Ns es ps Cs : ℝ) (hqs : 0 < qs) (hNs : 0 < Ns) (hes : 0 < es) (hps : 0 < ps)
    (hCs : 0 < Cs) :
    (2 * es * ps / √(4 * es * ps / (qs * Ns)) + qs * Ns * √(4 * es * ps / (qs * Ns)) / 2) / Cs = qs * Ns * √(4 * es * ps / (qs * Ns)) / Cs := by
  grind

end ThresholdVoltageOfADepletedTransistor
